import Mathlib

/-!
# Threshold spread of a memory level read at another temperature

Memory cells programmed to one level are written at one temperature and read at another, with unchanged charge and no read noise. Each threshold shifts by the cell's temperature coefficient, taken as constant, times the read temperature minus the write temperature (dd or d). A common read offset removes the mean shift and leaves the variance vres = p0² + pa²·dd² + 2·rr·p0·pa·dd. Here p0 is the standard deviation of the thresholds at writing, pa that of the coefficients, and rr their correlation. th is a positive temperature step.

For two layers of two cells each, the deviations from the array means are ±f1 (threshold) and pl ± k1 (coefficient) in one layer, ±f2 and −pl ± k2 in the other, with upper signs belonging together. rtot is the mean square residual after the common offset, qtot that after a separate offset for each layer.
-/

open Real

namespace ThresholdSpreadOfAMemoryLevel

/-- The residual variance is the sum of (pa·dd + rr·p0)² and (1 − rr²)·p0². -/
theorem residual_variance_completed_square (p0 pa rr dd vres : ℝ) (hp0 : 0 < p0) (hpa : 0 < pa)
    (evres : vres = p0 ^ 2 + pa ^ 2 * dd ^ 2 + 2 * rr * p0 * pa * dd) :
    vres = (pa * dd + rr * p0) ^ 2 + (1 - rr ^ 2) * p0 ^ 2 := by
  subst evres
  ring

/-- When the read temperature differs from the write temperature by −rr·p0/pa, the residual variance is p0²·(1 − rr²). -/
theorem residual_variance_at_shifted_read_temperature (p0 pa rr : ℝ) (hp0 : 0 < p0) (hpa : 0 < pa) :
    p0 ^ 2 + pa ^ 2 * ((-rr) * p0 / pa) ^ 2 + 2 * rr * p0 * pa * ((-rr) * p0 / pa) = p0 ^ 2 * (1 - rr ^ 2) := by
  field_simp
  ring

/-- Add the residual variances at th above and th below the write temperature, subtract twice the variance at writing, and divide by 2·th². The result is the variance pa² of the temperature coefficients. -/
theorem coefficient_variance_from_three_reads (p0 pa th rr : ℝ) (hp0 : 0 < p0) (hpa : 0 < pa) (hth : 0 < th) :
    (p0 ^ 2 + pa ^ 2 * th ^ 2 + 2 * rr * p0 * pa * th + (p0 ^ 2 + pa ^ 2 * (-th) ^ 2 + 2 * rr * p0 * pa * (-th)) - 2 * p0 ^ 2) / (2 * th ^ 2) = pa ^ 2 := by
  field_simp
  ring

/-- The residual variance at th above the write temperature minus that at th below it, divided by 4·p0·pa·th, equals the correlation rr between thresholds and temperature coefficients. -/
theorem correlation_from_hot_and_cold_reads (p0 pa th rr : ℝ) (hp0 : 0 < p0) (hpa : 0 < pa) (hth : 0 < th) :
    (p0 ^ 2 + pa ^ 2 * th ^ 2 + 2 * rr * p0 * pa * th - (p0 ^ 2 + pa ^ 2 * (-th) ^ 2 + 2 * rr * p0 * pa * (-th))) / (4 * p0 * pa * th) = rr := by
  field_simp
  ring

/-- For two layers of two cells each, the mean square residual after separate layer offsets is smaller by d²·pl² than the one after a common offset, or equal to it if d·pl is zero. -/
theorem layer_offset_variance_two_layers (d f1 f2 k1 k2 pl qtot rtot : ℝ)
    (eqtot : qtot = ((f1 + k1 * d) ^ 2 + ((-f1) - k1 * d) ^ 2 + (f2 + k2 * d) ^ 2 + ((-f2) - k2 * d) ^ 2) / 4)
    (ertot : rtot = ((f1 + (pl + k1) * d) ^ 2 + ((-f1) + (pl - k1) * d) ^ 2 + (f2 + ((-pl) + k2) * d) ^ 2 + ((-f2) + ((-pl) - k2) * d) ^ 2) / 4) :
    qtot = rtot - d ^ 2 * pl ^ 2 := by
  subst ertot eqtot
  ring

end ThresholdSpreadOfAMemoryLevel
